import Mathlib

/-!
# One-photon emission rate and the leading-order width of hydrogen 2p₁/₂

A bound electron in the field of an infinitely heavy point nucleus decays by emitting one photon. Units are ħ = c = 1, with electron mass 1. In the theorems, v is the fine-structure constant α (so e² = 4πv), and w is the photon frequency, equal to the energy difference of the two levels.

Fermi's golden rule multiplies 2π, the mode density w²/(2π)³ and the squared coupling 4πv/(2w) by the squared transverse Fourier component of the transition current, summed over polarisations and integrated over directions. The quantisation volume cancels.

For the electric dipole decay 2p₁/₂ → 1s₁/₂ of hydrogen, the width is Γ = 4vwT⊥², where T⊥ is the radial integral of the transverse current. The leading-order values w = 3v²/8 and T⊥ = (v/8)·2⁷√6/3⁵ are taken as given.
-/

open Real

namespace OnePhotonEmissionRateAndThe

/-- For positive w and v, the golden-rule factor 2π, the photon mode density w²/(2π)³ and the squared coupling 4πv/(2w) multiply to vw/(2π), the prefactor of the one-photon emission rate. -/
theorem golden_rule_emission_prefactor (w v : ℝ) (hw : 0 < w) (hv : 0 < v) :
    2 * π * w ^ 2 / (2 * π) ^ 3 * 4 * π * v / (2 * w) = v * w / (2 * π) := by
  field_simp
  ring

/-- For positive v, the width expression 4vwT⊥² of hydrogen 2p₁/₂, evaluated at the leading-order values w = 3v²/8 and T⊥ = (v/8)·2⁷√6/3⁵, equals (2/3)⁸v⁵ in units of the electron mass. -/
theorem hydrogen_2p_half_leading_order_width_value (v : ℝ) (hv : 0 < v) :
    4 * v * (3 * v ^ 2 / 8) * (v / 8 * 2 ^ 7 * √6 / 3 ^ 5) ^ 2 = (2 / 3) ^ 8 * v ^ 5 := by
  field_simp
  rw [Real.sq_sqrt (by positivity)]
  ring

end OnePhotonEmissionRateAndThe
